import Mathlib

/-!
# Level-shifted steps in eigenvector following

Eigenvector following seeks a saddle point using a quadratic model of the energy, with coordinates expressed as lengths. Along one Hessian eigenvector (mode), a displacement x changes the energy by gs·x + bs·x²/2, where gs is the gradient component and bs the Hessian eigenvalue. The level shift lam, a Lagrange multiplier for the step length, turns Newton's step −gs/bs into hs = −gs/(bs − lam), with energy change dEs.

Rescaling the mode as x = s·y, with s > 0, and applying the shift lam in y gives a step that is hsc = −gs/(bs − lam/s²) in the original coordinate.

For ethane, the model torsional energy is Vs·(1 − cos(3·ph))/2, with barrier Vs and torsion angle ph in radians, zero when staggered. The chosen conversion length Ls turns the angle into the coordinate Ls·ph.
-/

open Real

namespace LevelShiftedStepsInEigenvectorFollowing

/-- For lam ≠ bs, the gradient of the mode's model energy at the shifted step hs equals lam·hs. -/
theorem shifted_step_satisfies_lagrange_condition (gs bs lam hs : ℝ) (hne : bs - lam ≠ 0) (ehs : hs = (-gs) / (bs - lam)) :
    deriv (fun x ↦ gs * x + bs * x ^ 2 / 2) hs = lam * hs := by
  subst ehs
  have hder : HasDerivAt (fun x ↦ gs * x + bs * x ^ 2 / 2) _ ((-gs) / (bs - lam)) :=
    ((hasDerivAt_id' _).const_mul gs).fun_add ((((hasDerivAt_id' _).fun_pow 2).const_mul bs).div_const 2)
  rw [hder.deriv]
  grind

/-- For lam ≠ bs, the derivative of the mode's model energy with respect to the fraction of the shifted step taken, here called x, is gs²/(lam − bs) at the start of the step. -/
theorem initial_slope_along_shifted_step (gs bs lam : ℝ) (hne : bs - lam ≠ 0) (hne1 : lam - bs ≠ 0) :
    deriv (fun x ↦ gs * x * ((-gs) / (bs - lam)) + bs * (x * ((-gs) / (bs - lam))) ^ 2 / 2) 0 = gs ^ 2 / (lam - bs) := by
  have hder : HasDerivAt (fun x ↦ gs * x * ((-gs) / (bs - lam)) + bs * (x * ((-gs) / (bs - lam))) ^ 2 / 2) _ 0 :=
    (((hasDerivAt_id' _).const_mul gs).mul_const ((-gs) / (bs - lam))).fun_add (((((hasDerivAt_id' _).mul_const ((-gs) / (bs - lam))).fun_pow 2).const_mul bs).div_const 2)
  rw [hder.deriv]
  field_simp
  ring

/-- For lam ≠ bs and nonzero gs and bs, the ratio of the shifted step to Newton's step is bs/(bs − lam). -/
theorem ratio_of_shifted_step_to_newton_step (gs bs lam hs : ℝ) (hne : bs - lam ≠ 0) (hne1 : (-gs) / bs ≠ 0) (hne2 : bs ≠ 0)
    (ehs : hs = (-gs) / (bs - lam)) :
    hs / ((-gs) / bs) = bs / (bs - lam) := by
  subst ehs
  grind

/-- For lam ≠ bs, the gradient of the mode's model energy after the shifted step is the initial gradient gs multiplied by lam/(lam − bs). -/
theorem gradient_after_shifted_step (gs bs lam hs : ℝ) (hne : bs - lam ≠ 0) (hne1 : lam - bs ≠ 0)
    (ehs : hs = (-gs) / (bs - lam)) :
    deriv (fun x ↦ gs * x + bs * x ^ 2 / 2) hs = lam * gs / (lam - bs) := by
  subst ehs
  have hder : HasDerivAt (fun x ↦ gs * x + bs * x ^ 2 / 2) _ ((-gs) / (bs - lam)) :=
    ((hasDerivAt_id' _).const_mul gs).fun_add ((((hasDerivAt_id' _).fun_pow 2).const_mul bs).div_const 2)
  rw [hder.deriv]
  grind

/-- For lam ≠ bs, the shifted step changes the square of the mode's gradient by 2·bs·dEs, where the new gradient is gs + bs·hs and the energy change is dEs = gs²·(lam − bs/2)/(bs − lam)². -/
theorem squared_gradient_change_eq_twice_curvature_mul_energy_change (gs bs lam dEs hs : ℝ) (hne : (bs - lam) ^ 2 ≠ 0) (hne1 : bs - lam ≠ 0)
    (edEs : dEs = gs ^ 2 * (lam - bs / 2) / (bs - lam) ^ 2) (ehs : hs = (-gs) / (bs - lam)) :
    (gs + bs * hs) ^ 2 - gs ^ 2 = 2 * bs * dEs := by
  subst ehs edEs
  field_simp
  ring

/-- At zero displacement, the derivative of the mode's model energy with respect to the rescaled coordinate y is s·gs. -/
theorem initial_gradient_in_rescaled_coordinate (gs bs s : ℝ) (hs : 0 < s) :
    deriv (fun y ↦ gs * (s * y) + bs * (s * y) ^ 2 / 2) 0 = s * gs := by
  have hder : HasDerivAt (fun y ↦ gs * (s * y) + bs * (s * y) ^ 2 / 2) _ 0 :=
    (((hasDerivAt_id' _).const_mul s).const_mul gs).fun_add (((((hasDerivAt_id' _).const_mul s).fun_pow 2).const_mul bs).div_const 2)
  rw [hder.deriv]
  ring

/-- For lam/s² ≠ bs, the derivative of the mode's model energy with respect to the rescaled coordinate y, taken at y = hsc/s, equals lam·hsc/s. -/
theorem rescaled_step_satisfies_lagrange_condition (gs bs lam s hsc : ℝ) (hs : 0 < s) (hne : bs - lam / s ^ 2 ≠ 0)
    (ehsc : hsc = (-gs) / (bs - lam / s ^ 2)) :
    deriv (fun y ↦ gs * (s * y) + bs * (s * y) ^ 2 / 2) (hsc / s) = lam * hsc / s := by
  subst ehsc
  have hder : HasDerivAt (fun y ↦ gs * (s * y) + bs * (s * y) ^ 2 / 2) _ ((-gs) / (bs - lam / s ^ 2) / s) :=
    (((hasDerivAt_id' _).const_mul s).const_mul gs).fun_add (((((hasDerivAt_id' _).const_mul s).fun_pow 2).const_mul bs).div_const 2)
  rw [hder.deriv]
  grind

/-- For s²·bs ≠ lam, the step formed with gradient s·gs, curvature s²·bs and shift lam, multiplied by s to return to the original coordinate, equals hsc, the step with shift lam/s². -/
theorem rescaling_divides_level_shift_by_scale_squared (gs bs lam s hsc : ℝ) (hs : 0 < s) (hne : bs - lam / s ^ 2 ≠ 0)
    (hne1 : s ^ 2 * bs - lam ≠ 0) (ehsc : hsc = (-gs) / (bs - lam / s ^ 2)) :
    (-s) * (s * gs) / (s ^ 2 * bs - lam) = hsc := by
  subst ehsc
  field_simp

/-- For positive Vs, Ls and ph, the derivative of the model torsional energy of ethane with respect to the length coordinate x, taken at x = Ls·ph, is 3·Vs·sin(3·ph)/(2·Ls). -/
theorem ethane_torsional_gradient (Vs Ls ph : ℝ) (hVs : 0 < Vs) (hLs : 0 < Ls) (hph : 0 < ph) :
    deriv (fun x ↦ Vs * (1 - cos (3 * x / Ls)) / 2) (Ls * ph) = 3 * Vs * sin (3 * ph) / (2 * Ls) := by
  have hder : HasDerivAt (fun x ↦ Vs * (1 - cos (3 * x / Ls)) / 2) _ (Ls * ph) :=
    (((((hasDerivAt_id' _).const_mul 3).div_const Ls).cos.const_sub 1).const_mul Vs).div_const 2
  rw [hder.deriv]
  field_simp

end LevelShiftedStepsInEigenvectorFollowing
